import Mathlib

/-!
# Virial mixing and the vapour enhancement of a solid precursor in a carrier gas

A pure incompressible solid precursor (1) meets a carrier gas (2) at fixed temperature T. The model gas consists of independent cells holding at most two molecules. Here a1, a2 are activities; wa, wb, wc are Boltzmann factors of pairs 11, 12, 22; xi is a cell's grand partition function; n1, n2 are mean occupations. Where the activities are written s·t and (1−s)·t, t is their sum and Ws the weighted pair factor. Elsewhere s is the precursor's gas mole fraction.

For a general gas, Ba, Bb, Bc are the second virial coefficients B₁₁, B₁₂, B₂₂, Bm is the mixture's, and dl = 2Bb−Ba−Bc. The mixing rule for Bm and the first-order fugacity coefficients, ln φ₁ = g1·pp/RT and ln φ₂ = g2·pp/RT, are premises. The total pressure is pp, the saturation pressure ps, the solid's molar volume vs, and the enhancement factor E = s·pp/ps.
-/

open Real

namespace VirialMixingAndTheVapourEnhancement

/-- The mean number of precursor molecules in a cell, n1 = a1·∂(ln xi)/∂a1, equals a1(1 + wa·a1 + wb·a2)/xi. -/
theorem mean_precursor_occupation (a1 a2 wa wb wc n1 xi : ℝ) (ha1 : 0 < a1) (ha2 : 0 < a2) (hwa : 0 < wa) (hwb : 0 < wb)
    (hwc : 0 < wc)
    (en1 : n1 = a1 * deriv (fun a1 ↦ log (1 + a1 + a2 + wa * a1 ^ 2 / 2 + wb * a1 * a2 + wc * a2 ^ 2 / 2)) a1)
    (exi : xi = 1 + a1 + a2 + wa * a1 ^ 2 / 2 + wb * a1 * a2 + wc * a2 ^ 2 / 2) :
    n1 = a1 * (1 + wa * a1 + wb * a2) / xi := by
  subst exi en1
  have hder : HasDerivAt (fun a1 ↦ log (1 + a1 + a2 + wa * a1 ^ 2 / 2 + wb * a1 * a2 + wc * a2 ^ 2 / 2)) _ a1 :=
    ((((((hasDerivAt_id' _).const_add 1).add_const a2).fun_add ((((hasDerivAt_id' _).fun_pow 2).const_mul wa).div_const 2)).fun_add (((hasDerivAt_id' _).const_mul wb).mul_const a2)).add_const (wc * a2 ^ 2 / 2)).log (by positivity)
  rw [hder.deriv]
  ring

/-- The mean number of carrier molecules in a cell, n2 = a2·∂(ln xi)/∂a2, equals a2(1 + wb·a1 + wc·a2)/xi. -/
theorem mean_carrier_occupation (a1 a2 wa wb wc n2 xi : ℝ) (ha1 : 0 < a1) (ha2 : 0 < a2) (hwa : 0 < wa) (hwb : 0 < wb)
    (hwc : 0 < wc)
    (en2 : n2 = a2 * deriv (fun a2 ↦ log (1 + a1 + a2 + wa * a1 ^ 2 / 2 + wb * a1 * a2 + wc * a2 ^ 2 / 2)) a2)
    (exi : xi = 1 + a1 + a2 + wa * a1 ^ 2 / 2 + wb * a1 * a2 + wc * a2 ^ 2 / 2) :
    n2 = a2 * (1 + wb * a1 + wc * a2) / xi := by
  subst exi en2
  have hder : HasDerivAt (fun a2 ↦ log (1 + a1 + a2 + wa * a1 ^ 2 / 2 + wb * a1 * a2 + wc * a2 ^ 2 / 2)) _ a2 :=
    (((((hasDerivAt_id' _).const_add (1 + a1)).add_const (wa * a1 ^ 2 / 2)).fun_add ((hasDerivAt_id' _).const_mul (wb * a1))).fun_add ((((hasDerivAt_id' _).fun_pow 2).const_mul wc).div_const 2)).log (by positivity)
  rw [hder.deriv]
  ring

/-- In the cell model, the precursor's mole fraction n1/(n1 + n2) equals a1(1 + wa·a1 + wb·a2)/(a1 + a2 + wa·a1² + 2wb·a1·a2 + wc·a2²). -/
theorem precursor_mole_fraction_from_activities (a1 a2 wa wb wc n1 n2 : ℝ) (ha1 : 0 < a1) (ha2 : 0 < a2) (hwa : 0 < wa) (hwb : 0 < wb)
    (hwc : 0 < wc) (hne : n1 + n2 ≠ 0)
    (en1 : n1 = a1 * deriv (fun a1 ↦ log (1 + a1 + a2 + wa * a1 ^ 2 / 2 + wb * a1 * a2 + wc * a2 ^ 2 / 2)) a1)
    (en2 : n2 = a2 * deriv (fun a2 ↦ log (1 + a1 + a2 + wa * a1 ^ 2 / 2 + wb * a1 * a2 + wc * a2 ^ 2 / 2)) a2) :
    n1 / (n1 + n2) = a1 * (1 + wa * a1 + wb * a2) / (a1 + a2 + wa * a1 ^ 2 + 2 * wb * a1 * a2 + wc * a2 ^ 2) := by
  subst en2 en1
  have hder1 : HasDerivAt (fun a1 ↦ log (1 + a1 + a2 + wa * a1 ^ 2 / 2 + wb * a1 * a2 + wc * a2 ^ 2 / 2)) _ a1 :=
    ((((((hasDerivAt_id' _).const_add 1).add_const a2).fun_add ((((hasDerivAt_id' _).fun_pow 2).const_mul wa).div_const 2)).fun_add (((hasDerivAt_id' _).const_mul wb).mul_const a2)).add_const (wc * a2 ^ 2 / 2)).log (by positivity)
  have hder2 : HasDerivAt (fun a2 ↦ log (1 + a1 + a2 + wa * a1 ^ 2 / 2 + wb * a1 * a2 + wc * a2 ^ 2 / 2)) _ a2 :=
    (((((hasDerivAt_id' _).const_add (1 + a1)).add_const (wa * a1 ^ 2 / 2)).fun_add ((hasDerivAt_id' _).const_mul (wb * a1))).fun_add ((((hasDerivAt_id' _).fun_pow 2).const_mul wc).div_const 2)).log (by positivity)
  rw [hder1.deriv, hder2.deriv]
  field_simp
  ring

/-- With activities s·t and (1 − s)·t, the grand partition function of a cell is 1 + t + Ws·t²/2, where Ws = wa·s² + 2wb·s(1 − s) + wc(1 − s)². -/
theorem cell_partition_function_quadratic_in_total_activity (t wa wb wc s Ws : ℝ) (ht : 0 < t) (hwa : 0 < wa) (hwb : 0 < wb) (hwc : 0 < wc)
    (hs : 0 < s) (eWs : Ws = wa * s ^ 2 + 2 * wb * s * (1 - s) + wc * (1 - s) ^ 2) :
    1 + s * t + (1 - s) * t + wa * (s * t) ^ 2 / 2 + wb * (s * t) * ((1 - s) * t) + wc * ((1 - s) * t) ^ 2 / 2 = 1 + t + Ws * t ^ 2 / 2 := by
  subst eWs
  ring

/-- The quadratic mixing rule for Bm equals the mole-fraction average s·Ba + (1 − s)·Bc of the pure-gas coefficients plus the term s(1 − s)·dl. -/
theorem virial_mixing_rule_as_linear_average_plus_cross_term (s Ba Bb Bc Bm dl : ℝ) (hs : 0 < s)
    (eBm : Bm = s ^ 2 * Ba + 2 * s * (1 - s) * Bb + (1 - s) ^ 2 * Bc)
    (edl : dl = 2 * Bb - Ba - Bc) :
    Bm = s * Ba + (1 - s) * Bc + s * (1 - s) * dl := by
  subst edl eBm
  ring

/-- The derivative of the total amount times the mixture's second virial coefficient with respect to the amount of precursor, at precursor amount s and fixed carrier amount 1 − s, equals g1 = 2(s·Ba + (1 − s)·Bb) − Bm. The bound variable a1 here stands for the amount of precursor, not its activity. -/
theorem partial_molar_virial_coefficient_of_precursor (s Ba Bb Bc Bm g1 : ℝ) (hs : 0 < s) (hne : s + (1 - s) ≠ 0)
    (eBm : Bm = s ^ 2 * Ba + 2 * s * (1 - s) * Bb + (1 - s) ^ 2 * Bc)
    (eg1 : g1 = 2 * (s * Ba + (1 - s) * Bb) - Bm) :
    deriv (fun a1 ↦ (Ba * a1 ^ 2 + 2 * Bb * a1 * (1 - s) + Bc * (1 - s) ^ 2) / (a1 + (1 - s))) s = g1 := by
  subst eg1 eBm
  have hder : HasDerivAt (fun a1 ↦ (Ba * a1 ^ 2 + 2 * Bb * a1 * (1 - s) + Bc * (1 - s) ^ 2) / (a1 + (1 - s))) _ s :=
    (((((hasDerivAt_id' _).fun_pow 2).const_mul Ba).fun_add (((hasDerivAt_id' _).const_mul (2 * Bb)).mul_const (1 - s))).add_const (Bc * (1 - s) ^ 2)).fun_div ((hasDerivAt_id' _).add_const (1 - s)) (by positivity)
  rw [hder.deriv]
  ring

/-- The coefficient g1 of pp/RT in the precursor's ln φ₁ equals Ba + (1 − s)²·dl. -/
theorem precursor_first_order_fugacity_term (s Ba Bb Bc dl Bm g1 : ℝ) (hs : 0 < s) (edl : dl = 2 * Bb - Ba - Bc)
    (eBm : Bm = s ^ 2 * Ba + 2 * s * (1 - s) * Bb + (1 - s) ^ 2 * Bc)
    (eg1 : g1 = 2 * (s * Ba + (1 - s) * Bb) - Bm) :
    g1 = Ba + (1 - s) ^ 2 * dl := by
  subst eg1 eBm edl
  ring

/-- The coefficient g2 = 2(s·Bb + (1 − s)·Bc) − Bm of pp/RT in the carrier's ln φ₂ equals Bc + s²·dl. -/
theorem carrier_first_order_fugacity_term (s Ba Bb Bc dl Bm g2 : ℝ) (hs : 0 < s) (edl : dl = 2 * Bb - Ba - Bc)
    (eBm : Bm = s ^ 2 * Ba + 2 * s * (1 - s) * Bb + (1 - s) ^ 2 * Bc)
    (eg2 : g2 = 2 * (s * Bb + (1 - s) * Bc) - Bm) :
    g2 = Bc + s ^ 2 * dl := by
  subst eg2 eBm edl
  ring

/-- The sum s(g1 − Ba) + (1 − s)(g2 − Bc), which is the first-order pressure coefficient of the molar excess Gibbs energy, equals s(1 − s)·dl. -/
theorem excess_gibbs_energy_first_order_coefficient (s Ba Bb Bc dl Bm g1 g2 : ℝ) (hs : 0 < s) (edl : dl = 2 * Bb - Ba - Bc)
    (eBm : Bm = s ^ 2 * Ba + 2 * s * (1 - s) * Bb + (1 - s) ^ 2 * Bc)
    (eg1 : g1 = 2 * (s * Ba + (1 - s) * Bb) - Bm)
    (eg2 : g2 = 2 * (s * Bb + (1 - s) * Bc) - Bm) :
    s * (g1 - Ba) + (1 - s) * (g2 - Bc) = s * (1 - s) * dl := by
  subst eg2 eg1 eBm edl
  ring

/-- The first-order expression for RT ln E, made of the Poynting term vs(pp − ps) and the fugacity terms Ba·ps − g1·pp, equals (vs − Ba)(pp − ps) − (1 − s)²·dl·pp. -/
theorem first_order_log_enhancement_in_terms_of_cross_term (pp ps vs s Ba Bb Bc dl Bm g1 : ℝ) (hpp : 0 < pp) (hps : 0 < ps) (hvs : 0 < vs)
    (hs : 0 < s) (edl : dl = 2 * Bb - Ba - Bc)
    (eBm : Bm = s ^ 2 * Ba + 2 * s * (1 - s) * Bb + (1 - s) ^ 2 * Bc)
    (eg1 : g1 = 2 * (s * Ba + (1 - s) * Bb) - Bm) :
    vs * (pp - ps) + Ba * ps - g1 * pp = (vs - Ba) * (pp - ps) - (1 - s) ^ 2 * dl * pp := by
  subst eg1 eBm edl
  ring

/-- The first-order expression (vs − Ba)(pp − ps) − (1 − s)²·dl·pp for RT ln E equals (vs − 2Bb + Bc)·pp, which does not contain Ba, plus [(2 − s)·E·dl − vs + Ba]·ps, with E = s·pp/ps. -/
theorem first_order_log_enhancement_split_by_pressure (pp ps vs s Ba Bb Bc dl : ℝ) (hpp : 0 < pp) (hps : 0 < ps) (hvs : 0 < vs) (hs : 0 < s)
    (edl : dl = 2 * Bb - Ba - Bc) :
    (vs - Ba) * (pp - ps) - (1 - s) ^ 2 * dl * pp = (vs - 2 * Bb + Bc) * pp + ((2 - s) * (s * pp / ps) * dl - vs + Ba) * ps := by
  subst edl
  field_simp
  ring

end VirialMixingAndTheVapourEnhancement
